import Mathlib

/-!
# Free electrons under a compensating deep acceptor

A neutral layer in thermal equilibrium contains fully ionised donors of density d and noninteracting deep acceptors of density d + w, so w is the acceptor excess. The conduction band obeys Boltzmann statistics. Let kk = g·N_c·exp(−Δ/kT), with g the ratio of empty to occupied acceptor degeneracy, N_c the band's effective density of states and Δ the acceptor depth.

A cell of volume 1/d holds one electron and (d + w)/d acceptors. The states with the electron in the band and on an acceptor have weights in the ratio kk/d to (d + w)/d.

In the bulk, the free-electron density n satisfies n(w + n) = kk·(d − n). With a = n/d and b = n/w, this reads n/n* = (1 − a)/(1 + b), where n* = kk·d/w approximates n for small a and b.
-/

open Real

namespace FreeElectronsUnderACompensatingDeep

/-- In the one-electron cell, the probability that the electron is in the band, multiplied by the inverse volume d, gives the mean free-electron density kk·d/(d + w + kk). -/
theorem one_electron_cell_density (kk d w : ℝ) (hkk : 0 < kk) (hd : 0 < d) (hw : 0 < w) :
    d * (kk / d) / ((d + w) / d + kk / d) = kk * d / (d + w + kk) := by
  field_simp

/-- For positive a and b, the bulk density ratio (1 − a)/(1 + b) exceeds its linear estimate 1 − a − b by exactly b(a + b)/(1 + b). -/
theorem density_ratio_minus_linear_estimate (a b : ℝ) (ha : 0 < a) (hb : 0 < b) :
    (1 - a) / (1 + b) - (1 - a - b) = b * (a + b) / (1 + b) := by
  field_simp
  ring

end FreeElectronsUnderACompensatingDeep
